import Mathlib

/-!
# Weight of wave numbers and Uehling radial profiles in the s-state hyperfine splitting

An s electron of mass m is bound to an infinitely heavy point nucleus with charge Ze and a magnetic dipole moment (ħ = c = 1, Zα ≪ 1). The identities are steps towards the one-loop correction to its hyperfine splitting.

Here k is a wave number and gm is γ = mZα, the inverse Bohr radius. The 1s density has Fourier transform 16γ⁴/(k² + 4γ²)² and value γ³/π at the nucleus.

Uehling's vacuum polarisation, taken as a premise, adds to 1/r a superposition of Yukawa terms exp(−λr)/r, both in the Coulomb potential and under the gradient in the dipole's vector potential. Here r is the distance from the nucleus, lam is the inverse range λ ≥ 2m, and y = λr. At short distances, each Yukawa term of the potential changes the lower Dirac radial component in proportion to (1 − (1 + y)exp(−y))/y².
-/

open Real

namespace WeightOfWaveNumbersAndUehling

/-- For k, γ > 0, the Fourier transform 16γ⁴/(k² + 4γ²)² of the 1s density, multiplied by the radial measure k²/(2π²) and divided by the density γ³/π at the nucleus, equals the weight (8γ/π)·k²/(k² + 4γ²)². -/
theorem wave_number_weight_of_1s_density (k gm : ℝ) (hk : 0 < k) (hgm : 0 < gm) :
    k ^ 2 * 16 * gm ^ 4 / (k ^ 2 + 4 * gm ^ 2) ^ 2 / (2 * π ^ 2) / (gm ^ 3 / π) = 8 * gm / π * k ^ 2 / (k ^ 2 + 4 * gm ^ 2) ^ 2 := by
  field_simp
  ring

/-- For r, λ > 0, −r² times the r-derivative of exp(−λr)/r equals (1 + λr)exp(−λr), the radial factor of one Yukawa term relative to the bare dipole vector potential. -/
theorem yukawa_factor_of_dipole_vector_potential (r lam : ℝ) (hr : 0 < r) (hlam : 0 < lam) :
    (-r ^ 2) * deriv (fun r ↦ exp ((-lam) * r) / r) r = (1 + lam * r) * exp ((-lam) * r) := by
  have hder : HasDerivAt (fun r ↦ exp ((-lam) * r) / r) _ r :=
    ((hasDerivAt_id' _).const_mul (-lam)).exp.fun_div (hasDerivAt_id' _) (by positivity)
  rw [hder.deriv]
  field_simp
  ring

/-- For y > 0, the y-derivative of (exp(−y) − 1)/y equals (1 − (1 + y)exp(−y))/y², the profile of the change that one Yukawa term induces in the lower Dirac component. -/
theorem antiderivative_of_lower_component_profile (y : ℝ) (hy : 0 < y) :
    deriv (fun y ↦ (exp (-y) - 1) / y) y = (1 - (1 + y) * exp (-y)) / y ^ 2 := by
  have hder : HasDerivAt (fun y ↦ (exp (-y) - 1) / y) _ y :=
    ((hasDerivAt_id' _).fun_neg.exp.sub_const 1).fun_div (hasDerivAt_id' _) (by positivity)
  rw [hder.deriv]
  ring

end WeightOfWaveNumbersAndUehling
